import Mathlib

/-!
# Carbon incorporation and the temperature ceiling in organometallic deposition

A precursor molecule deposits one metal atom and nn adsorbed ligands. Each ligand reacts irreversibly, in first order, by a clean path (rate constant kh = ah·exp(−eh/(Rg·tt))) or a carbon path (kc = ac·exp(−(eh+de)/(Rg·tt))) leaving one carbon atom, buried with probability ss. Here ah, ac are constant prefactors, eh is the clean path's molar activation energy, de the carbon path's excess over it, Rg the gas constant, tt the constant, uniform surface temperature. Further, kk = kh+kc; rr = kc/kh, with tolerance ee; bb is the fraction of ligands taking the carbon path; t is time. Of Ns ligand sites per area, a fraction θ (initially th0) is occupied. Precursor binds at rate Jf·(1−θ) per area; NM is the film's metal-atom number density. In the triisobutylaluminium model (nn = 3, ss = 1), the paths release isobutene and propene respectively; adsorbed hydrogen leaves as H₂.
-/

open Real

namespace CarbonIncorporationAndTheTemperatureCeiling

/-- The coverage θ = th0·exp(−(kh+kc)·t) satisfies dθ/dt = −(kh+kc)·θ, the rate law for a surface that receives no precursor. -/
theorem coverage_decay_solves_first_order_rate_law (kh kc t th0 : ℝ) (hkh : 0 < kh) (hkc : 0 < kc) (ht : 0 < t) (hth0 : 0 < th0) :
    deriv (fun t ↦ th0 * exp ((-(kh + kc)) * t)) t = (-(kh + kc)) * th0 * exp ((-(kh + kc)) * t) := by
  have hder : HasDerivAt (fun t ↦ th0 * exp ((-(kh + kc)) * t)) _ t :=
    ((hasDerivAt_id' _).const_mul (-(kh + kc))).exp.const_mul th0
  rw [hder.deriv]
  ring

/-- The carbon-path fraction kc/(kh+kc) equals rr/(1+rr), where rr = kc/kh. -/
theorem carbon_path_fraction_from_rate_ratio (kh kc : ℝ) (hkh : 0 < kh) (hkc : 0 < kc) :
    kc / (kh + kc) = kc / kh / (1 + kc / kh) := by
  field_simp

/-- The derivative of ln(kc/kh) with respect to the temperature tt is de/(Rg·tt²). -/
theorem temperature_derivative_of_log_rate_ratio (ah ac eh de Rg tt : ℝ) (hah : 0 < ah) (hac : 0 < ac) (heh : 0 < eh) (hde : 0 < de)
    (hRg : 0 < Rg) (htt : 0 < tt) :
    deriv (fun tt ↦ log (ac * exp ((-(eh + de)) / (Rg * tt)) / (ah * exp ((-eh) / (Rg * tt))))) tt = de / (Rg * tt ^ 2) := by
  have hder : HasDerivAt (fun tt ↦ log (ac * exp ((-(eh + de)) / (Rg * tt)) / (ah * exp ((-eh) / (Rg * tt))))) _ tt :=
    ((((hasDerivAt_const _ (-(eh + de))).fun_div ((hasDerivAt_id' _).const_mul Rg) (by positivity)).exp.const_mul ac).fun_div (((hasDerivAt_const _ (-eh)).fun_div ((hasDerivAt_id' _).const_mul Rg) (by positivity)).exp.const_mul ah) (by positivity)).log (by positivity)
  rw [hder.deriv]
  field_simp
  ring

/-- With y = nn·ss·rr/(1+rr) carbon atoms per metal atom, the film's carbon fraction y/(1+y) equals nn·ss·rr/(1+(1+nn·ss)·rr). -/
theorem carbon_fraction_from_rate_ratio (nn ss rr : ℝ) (hnn : 0 < nn) (hss : 0 < ss) (hrr : 0 < rr) :
    nn * ss * rr / (1 + rr) / (1 + nn * ss * rr / (1 + rr)) = nn * ss * rr / (1 + (1 + nn * ss) * rr) := by
  field_simp
  ring

/-- The derivative of the carbon fraction nn·ss·rr/(1+(1+nn·ss)·rr) with respect to rr is nn·ss/(1+(1+nn·ss)·rr)². -/
theorem carbon_fraction_derivative_in_rate_ratio (nn ss rr : ℝ) (hnn : 0 < nn) (hss : 0 < ss) (hrr : 0 < rr) :
    deriv (fun rr ↦ nn * ss * rr / (1 + (1 + nn * ss) * rr)) rr = nn * ss / (1 + (1 + nn * ss) * rr) ^ 2 := by
  have hder : HasDerivAt (fun rr ↦ nn * ss * rr / (1 + (1 + nn * ss) * rr)) _ rr :=
    ((hasDerivAt_id' _).const_mul (nn * ss)).fun_div (((hasDerivAt_id' _).const_mul (1 + nn * ss)).const_add 1) (by positivity)
  rw [hder.deriv]
  ring

/-- The rate ratio is recovered from the carbon fraction x = nn·ss·rr/(1+(1+nn·ss)·rr) as rr = x/(nn·ss − (1+nn·ss)·x), provided this last denominator is nonzero. -/
theorem rate_ratio_from_carbon_fraction (nn ss rr : ℝ) (hnn : 0 < nn) (hss : 0 < ss) (hrr : 0 < rr)
    (hne : nn * ss - (1 + nn * ss) * nn * ss * rr / (1 + (1 + nn * ss) * rr) ≠ 0) :
    nn * ss * rr / (1 + (1 + nn * ss) * rr) / (nn * ss - (1 + nn * ss) * nn * ss * rr / (1 + (1 + nn * ss) * rr)) = rr := by
  field_simp
  ring

/-- The expression for the temperature ceiling, T_max = de/(Rg·ln(ac/(ee·ah))), satisfies ee·dT_max/d(ee) = Rg·T_max²/de, provided the logarithm is nonzero. -/
theorem ceiling_sensitivity_to_tolerance (ah ac de Rg ee : ℝ) (hah : 0 < ah) (hac : 0 < ac) (hde : 0 < de) (hRg : 0 < Rg)
    (hee : 0 < ee) (hne : Rg * log (ac / (ee * ah)) ≠ 0) :
    ee * deriv (fun ee ↦ de / (Rg * log (ac / (ee * ah)))) ee = Rg * (de / (Rg * log (ac / (ee * ah)))) ^ 2 / de := by
  have hder : HasDerivAt (fun ee ↦ de / (Rg * log (ac / (ee * ah)))) _ ee :=
    (hasDerivAt_const _ de).fun_div ((((hasDerivAt_const _ ac).fun_div ((hasDerivAt_id' _).mul_const ah) (by positivity)).log (by positivity)).const_mul Rg) hne
  rw [hder.deriv]
  field_simp
  ring

/-- The coverage θ = [nn·Jf/(nn·Jf+Ns·kk)]·(1 − exp(−(kk+nn·Jf/Ns)·t)) of an initially bare surface satisfies the site balance Ns·dθ/dt = nn·Jf − (nn·Jf+Ns·kk)·θ. -/
theorem coverage_relaxation_solves_site_balance (t Ns Jf nn kk : ℝ) (ht : 0 < t) (hNs : 0 < Ns) (hJf : 0 < Jf) (hnn : 0 < nn)
    (hkk : 0 < kk) :
    Ns * deriv (fun t ↦ nn * Jf / (nn * Jf + Ns * kk) * (1 - exp ((-(kk + nn * Jf / Ns)) * t))) t = nn * Jf - (nn * Jf + Ns * kk) * nn * Jf / (nn * Jf + Ns * kk) * (1 - exp ((-(kk + nn * Jf / Ns)) * t)) := by
  have hder : HasDerivAt (fun t ↦ nn * Jf / (nn * Jf + Ns * kk) * (1 - exp ((-(kk + nn * Jf / Ns)) * t))) _ t :=
    (((hasDerivAt_id' _).const_mul (-(kk + nn * Jf / Ns))).exp.const_sub 1).const_mul (nn * Jf / (nn * Jf + Ns * kk))
  rw [hder.deriv]
  field_simp
  ring

/-- At the steady coverage θ = nn·Jf/(nn·Jf+Ns·kk), the reciprocal of the growth rate Jf·(1−θ)/NM is the sum of the supply term NM/Jf and the kinetic term nn·NM/(Ns·kk). -/
theorem reciprocal_growth_rate_is_supply_plus_kinetic_term (Ns Jf nn NM kk : ℝ) (hNs : 0 < Ns) (hJf : 0 < Jf) (hnn : 0 < nn) (hNM : 0 < NM)
    (hkk : 0 < kk) (hne : Jf * (1 - nn * Jf / (nn * Jf + Ns * kk)) ≠ 0) :
    NM / (Jf * (1 - nn * Jf / (nn * Jf + Ns * kk))) = NM / Jf + nn * NM / (Ns * kk) := by
  field_simp
  ring

/-- The products of one Al(C₄H₉)₃ molecule include 3·bb buried carbon atoms, 3·(1−bb) molecules of isobutene C₄H₈ and 3·bb of propene C₃H₆. Together these hold 12 carbon atoms, as the precursor does. -/
theorem triisobutylaluminium_carbon_balance (bb : ℝ) (hbb : 0 < bb) :
    3 * bb + 4 * 3 * (1 - bb) + 3 * 3 * bb = 12 := by
  ring

/-- The gaseous products of one Al(C₄H₉)₃ molecule are 3·(1−bb) molecules of isobutene C₄H₈, 3·bb of propene C₃H₆ and (3/2)·(1+2·bb) of H₂. Together these hold 27 hydrogen atoms, as the precursor does. -/
theorem triisobutylaluminium_hydrogen_balance (bb : ℝ) (hbb : 0 < bb) :
    8 * 3 * (1 - bb) + 6 * 3 * bb + 2 * (3 / 2) * (1 + 2 * bb) = 27 := by
  ring

end CarbonIncorporationAndTheTemperatureCeiling
